import Mathlib

/-!
# Joule energy of write pulses for a perpendicular magnetic tunnel junction

A current pulse reverses the free layer of a perpendicular magnetic tunnel junction by spin-transfer torque. The resistance R is taken as constant. The symbol x is the current I divided by the zero-temperature critical current Ic0, and y = x − 1 is the overdrive. A rectangular pulse of length t is assumed to obey (x − 1) t = L, where the time L is fixed by the bound on the write-error probability. Its Joule energy I² R t is then R Ic0² L · x²/(x − 1), and the factor x²/(x − 1) is called the reduced energy. For a pulse whose current varies in time, x is the current ratio at one instant, and x² is the Joule power divided by R Ic0².
-/

open Real

namespace JouleEnergyOfWritePulsesFor

/-- The derivative of the reduced energy x²/(x − 1) with respect to the current ratio x is x(x − 2)/(x − 1)². -/
theorem deriv_reduced_joule_energy (x : ℝ) (hx : 0 < x) (hne : x - 1 ≠ 0) (hne1 : (x - 1) ^ 2 ≠ 0) :
    deriv (fun x ↦ x ^ 2 / (x - 1)) x = x * (x - 2) / (x - 1) ^ 2 := by
  have hder : HasDerivAt (fun x ↦ x ^ 2 / (x - 1)) _ x :=
    ((hasDerivAt_id' _).fun_pow 2).fun_div ((hasDerivAt_id' _).sub_const 1) hne
  rw [hder.deriv]
  ring

/-- At positive overdrive y, the reduced energy (1 + y)²/y equals 4 plus the term (y − 1)²/y. -/
theorem reduced_joule_energy_eq_four_add_sq_div_overdrive (y : ℝ) (hy : 0 < y) :
    (1 + y) ^ 2 / y = 4 + (y - 1) ^ 2 / y := by
  field_simp
  ring

/-- The Joule power in units of R Ic0², x², equals four times the overdrive x − 1 plus the square of x − 2, the deviation of the current from 2 Ic0 in units of Ic0. -/
theorem reduced_joule_power_eq_four_mul_overdrive_add_sq (x : ℝ) (hx : 0 < x) :
    x ^ 2 = 4 * (x - 1) + (x - 2) ^ 2 := by
  ring

end JouleEnergyOfWritePulsesFor
